import Mathlib

/-!
# Charge sharing and writing in a one-transistor DRAM cell

A DRAM cell of capacitance cs connects through a transistor to a bit line of capacitance cb; a read conserves their total charge. The supply voltage is vd, and u is the word-line voltage minus the threshold. With gain factor k, the square-law current from storage node (voltage Vs) to bit line (voltage Vb) is k/2·[(u−Vb)² − (u−Vs)²] while both voltages lie below u; a node above u contributes no term. In a read, vf is the common final voltage, dv = Vs−Vb, rr = cs/(cs+cb) is the transfer ratio, and the signal is vf minus the bit line's precharge voltage. In a write, the bit line is held at vd or 0, w is the storage node's voltage distance from that level, and t is time. A trench capacitor shallower by the fraction de has capacitance (1−de)·cs.
-/

open Real

namespace ChargeSharingAndWritingInA

/-- With Vs = vf + (1−rr)·dv and Vb = vf − rr·dv, for dv > 0 and u ≠ vf, the square-law current equals k·(u−vf)·dv·(1 − κ·dv), where κ = (1−2·rr)/(2·(u−vf)). -/
theorem read_current_in_terms_of_voltage_difference (vf u k rr dv : ℝ) (hvf : 0 < vf) (hu : 0 < u) (hk : 0 < k) (hrr : 0 < rr) (hdv : 0 < dv)
    (hne : 2 * (u - vf) ≠ 0) :
    k / 2 * ((u - vf + rr * dv) ^ 2 - (u - vf - (1 - rr) * dv) ^ 2) = k * (u - vf) * dv * (1 - (1 - 2 * rr) * dv / (2 * (u - vf))) := by
  grind

/-- With the bit line at vd and the storage node at vd − w, the square-law expression for the current from storage node to bit line equals −k·w·(u − vd + w/2). -/
theorem write_high_current_in_terms_of_shortfall (vd u k w : ℝ) (hvd : 0 < vd) (hu : 0 < u) (hk : 0 < k) (hw : 0 < w) :
    k / 2 * ((u - vd) ^ 2 - (u - vd + w) ^ 2) = (-k) * w * (u - vd + w / 2) := by
  ring

/-- With the bit line at 0 and the storage node at w, the square-law expression for the current from storage node to bit line equals k·w·(u − w/2). -/
theorem write_low_current_in_terms_of_storage_voltage (u k w : ℝ) (hu : 0 < u) (hk : 0 < k) (hw : 0 < w) :
    k / 2 * (u ^ 2 - (u - w) ^ 2) = k * w * (u - w / 2) := by
  ring

/-- For t > 0, the function y(t) = 1/(1/u + k·t/(2·cs)) satisfies dy/dt = −k·y²/(2·cs), the equation for the gap y = u − Vs when a high level is written with u ≤ vd. -/
theorem write_gap_satisfies_quadratic_decay_equation (cs u k t : ℝ) (hcs : 0 < cs) (hu : 0 < u) (hk : 0 < k) (ht : 0 < t) :
    deriv (fun t ↦ 1 / (1 / u + k * t / (2 * cs))) t = (-k) / (2 * cs) / (1 / u + k * t / (2 * cs)) ^ 2 := by
  have hder : HasDerivAt (fun t ↦ 1 / (1 / u + k * t / (2 * cs))) _ t :=
    (hasDerivAt_const _ 1).fun_div ((((hasDerivAt_id' _).const_mul k).div_const (2 * cs)).const_add (1 / u)) (by positivity)
  rw [hder.deriv]
  ring

/-- For a cell at vd and a bit line precharged to vd/2, the capacitance-weighted mean voltage minus the precharge voltage is (vd/2)/(1 + cb/cs). -/
theorem high_level_signal_at_half_supply_precharge (cs cb vd : ℝ) (hcs : 0 < cs) (hcb : 0 < cb) (hvd : 0 < vd) :
    (cs * vd + cb * (vd / 2)) / (cs + cb) - vd / 2 = vd / 2 / (1 + cb / cs) := by
  field_simp
  ring

/-- For a cell at 0 and a bit line precharged to vd/2, the capacitance-weighted mean voltage minus the precharge voltage is −(vd/2)/(1 + cb/cs). -/
theorem low_level_signal_at_half_supply_precharge (cs cb vd : ℝ) (hcs : 0 < cs) (hcb : 0 < cb) (hvd : 0 < vd) :
    (cs * 0 + cb * (vd / 2)) / (cs + cb) - vd / 2 = (-(vd / 2)) / (1 + cb / cs) := by
  field_simp
  ring

/-- For de·rr ≠ 1, the fractional signal loss de·(1−rr)/(1 − de·rr) of a shallower trench has the derivative −de·(1−de)/(1 − de·rr)² with respect to the transfer ratio rr. -/
theorem shallow_trench_signal_loss_derivative_in_transfer_ratio (rr de : ℝ) (hrr : 0 < rr) (hde : 0 < de) (hne : 1 - de * rr ≠ 0)
    (hne1 : (1 - de * rr) ^ 2 ≠ 0) :
    deriv (fun rr ↦ de * (1 - rr) / (1 - de * rr)) rr = (-de) * (1 - de) / (1 - de * rr) ^ 2 := by
  have hder : HasDerivAt (fun rr ↦ de * (1 - rr) / (1 - de * rr)) _ rr :=
    (((hasDerivAt_id' _).const_sub 1).const_mul de).fun_div (((hasDerivAt_id' _).const_mul de).const_sub 1) hne
  rw [hder.deriv]
  ring

end ChargeSharingAndWritingInA
